import Mathlib

/-!
# Oxide loss under an aluminium film whose etch speeds up during clearing

An aluminium film on oxide is etched until its slowest point clears. Its thickness lies between h(1 − U) and h(1 + U), its local etch rate between R(1 − V) and R(1 + V). The oxide etches at the local aluminium rate divided by the selectivity S. At constant rates, (1 − U)/(1 + V) and (1 + U)/(1 − V) are the earliest and latest possible clearing times in units of h/R.

In the loading model, the rates grow with the cleared fraction z of the etched aluminium area: the aluminium rate by the factor 1 + l·z, the oxide rate by the factor 1 + b·l·z. Here l is the fractional gain in aluminium rate between full cover and full clearing, and b is the share of that gain which the oxide takes on.
-/

open Real

namespace OxideLossUnderAnAluminiumFilm

/-- At constant rates, the fastest and thinnest point loses oxide at the relative rate 1 + V from the earliest to the latest clearing time. In units of h/S this loss equals (1 + U)(1 + V)/(1 − V) − (1 − U). -/
theorem worst_point_oxide_loss_from_clearing_times (U V : ℝ) (hU : 0 < U) (hV : 0 < V) (hne : 1 - V ≠ 0) :
    (1 + V) * ((1 + U) / (1 - V) - (1 - U) / (1 + V)) = (1 + U) * (1 + V) / (1 - V) - (1 - U) := by
  field_simp

/-- The ratio of the oxide rate factor to the aluminium rate factor equals one minus (1 − b)·l·z/(1 + l·z). -/
theorem oxide_to_aluminium_rate_factor_ratio_eq_one_sub (z l b : ℝ) (hz : 0 < z) (hl : 0 < l) (hb : 0 < b) :
    (1 + b * l * z) / (1 + l * z) = 1 - (1 - b) * l * z / (1 + l * z) := by
  field_simp
  ring

/-- The derivative of the ratio of the oxide to the aluminium rate factor with respect to the loading strength l, taken at l = 0, is −(1 − b)·z. -/
theorem deriv_rate_factor_ratio_at_zero_loading (z b : ℝ) (hz : 0 < z) (hb : 0 < b) (hne : 1 + 0 * z ≠ 0) :
    deriv (fun l ↦ (1 + b * l * z) / (1 + l * z)) 0 = (-(1 - b)) * z := by
  have hder : HasDerivAt (fun l ↦ (1 + b * l * z) / (1 + l * z)) _ 0 :=
    ((((hasDerivAt_id' _).const_mul b).mul_const z).const_add 1).fun_div (((hasDerivAt_id' _).mul_const z).const_add 1) (by positivity)
  rw [hder.deriv]
  ring

end OxideLossUnderAnAluminiumFilm
